import Mathlib

/-!
# Shape invariance and the zero mode of the Morse superpotential

A particle of mass μ moves on a line in the Morse potential Dₑ[1 − exp(−αx)]² and obeys the nonrelativistic Schrödinger equation. Up to a positive factor and an additive constant, its Hamiltonian is Q†Q, where Q = d/dx + W and Q† = −d/dx + W. With primes denoting d/dx, Q†Q = −d²/dx² + W² − W′ and QQ† = −d²/dx² + W² + W′.

In the theorems, x is the displacement from the potential minimum, and al is the range parameter α > 0. W = A − B exp(−αx) is the superpotential, with inverse lengths A (real) and B > 0; the Morse problem has B = √(2μDₑ)/ħ and A = B − α/2. Wm is the superpotential with A replaced by A − α, and zmode is the unnormalised function exp[−Ax − (B/α) exp(−αx)]. Both theorems are stated for x > 0.
-/

open Real

namespace ShapeInvarianceAndTheZeroMode

/-- For x > 0, the partner potential W² + W′ equals Wm² − Wm′, the potential with A replaced by A − α, plus the constant A² − (A − α)². -/
theorem morse_superpotential_shape_invariance (x B al A W Wm : ℝ) (hx : 0 < x) (hB : 0 < B) (hal : 0 < al)
    (eW : W = A - B * exp ((-al) * x)) (eWm : Wm = A - al - B * exp ((-al) * x)) :
    W ^ 2 + deriv (fun x ↦ A - B * exp ((-al) * x)) x = Wm ^ 2 - deriv (fun x ↦ A - al - B * exp ((-al) * x)) x + A ^ 2 - (A - al) ^ 2 := by
  subst eWm eW
  have hder1 : HasDerivAt (fun x ↦ A - B * exp ((-al) * x)) _ x :=
    (((hasDerivAt_id' _).const_mul (-al)).exp.const_mul B).const_sub A
  have hder2 : HasDerivAt (fun x ↦ A - al - B * exp ((-al) * x)) _ x :=
    (((hasDerivAt_id' _).const_mul (-al)).exp.const_mul B).const_sub (A - al)
  rw [hder1.deriv, hder2.deriv]
  ring

/-- For x > 0, the derivative of zmode = exp[−Ax − (B/α) exp(−αx)] with respect to x equals −W times zmode. That is, Q = d/dx + W annihilates this function there. -/
theorem zero_mode_annihilated_by_q (x B al A W zmode : ℝ) (hx : 0 < x) (hB : 0 < B) (hal : 0 < al)
    (eW : W = A - B * exp ((-al) * x))
    (ezmode : zmode = exp ((-A) * x - B / al * exp ((-al) * x))) :
    deriv (fun x ↦ exp ((-A) * x - B / al * exp ((-al) * x))) x = (-W) * zmode := by
  subst ezmode eW
  have hder : HasDerivAt (fun x ↦ exp ((-A) * x - B / al * exp ((-al) * x))) _ x :=
    (((hasDerivAt_id' _).const_mul (-A)).fun_sub (((hasDerivAt_id' _).const_mul (-al)).exp.const_mul (B / al))).exp
  rw [hder.deriv]
  field_simp
  ring

end ShapeInvarianceAndTheZeroMode
